import Mathlib

/-!
# Scaled ZORA and Dirac energies of hydrogen-like ions

One electron at distance r from a point nucleus of charge Zs has potential energy V = −Zs/r (atomic units, speed of light cs, rest energy excluded). EDs is a Dirac level and EZs its partner in the zeroth-order regular approximation (ZORA), with Hamiltonian V + σ·p(cs²/Ds)σ·p and denominator Ds = 2cs² − V. The scaled ZORA energy is EZs/(1+N), where N is the squared norm of the ZORA small component.

The following results are assumed, not proved here. A dilation by lm = 1 + EDs/(2cs²) connects the Dirac and ZORA states and gives EZs = EDs/lm. Stationarity of the ZORA energy under dilation by a factor s gives N = −EZs/(2cs²). Adding a constant ds < 2cs² to V leaves N unchanged and moves the ZORA level to (1 − ds/(2cs²))·EZs + ds.
-/

open Real

namespace ScaledZoraAndDiracEnergiesOf

/-- Given EDs = 2cs²(lm − 1) and EZs = EDs/lm, the dilation factor is expressed through the ZORA energy as lm = 1/(1 − EZs/(2cs²)). -/
theorem dilation_factor_from_zora_energy (cs lm EDs EZs : ℝ) (hcs : 0 < cs) (hlm : 0 < lm) (hne : 1 - EZs / (2 * cs ^ 2) ≠ 0)
    (eEDs : EDs = 2 * cs ^ 2 * (lm - 1)) (eEZs : EZs = EDs / lm) :
    1 / (1 - EZs / (2 * cs ^ 2)) = lm := by
  subst eEZs eEDs
  field_simp
  ring

/-- At fixed r, the weight s²cs²/(2cs² + s·Zs/r) in the kinetic energy integral of the dilated ZORA state has derivative cs²/Ds + 2cs²·cs²/Ds² with respect to s at s = 1. This is the undilated kinetic weight plus 2cs² times the weight cs²/Ds² in the integral for N. -/
theorem derivative_of_dilated_kinetic_weight (r cs Zs Ds : ℝ) (hr : 0 < r) (hcs : 0 < cs) (hZs : 0 < Zs)
    (eDs : Ds = 2 * cs ^ 2 + Zs / r) :
    deriv (fun s ↦ s ^ 2 * cs ^ 2 / (2 * cs ^ 2 + s * Zs / r)) 1 = cs ^ 2 / Ds + 2 * cs ^ 2 * cs ^ 2 / Ds ^ 2 := by
  subst eDs
  have hder : HasDerivAt (fun s ↦ s ^ 2 * cs ^ 2 / (2 * cs ^ 2 + s * Zs / r)) _ 1 :=
    (((hasDerivAt_id' _).fun_pow 2).mul_const (cs ^ 2)).fun_div ((((hasDerivAt_id' _).mul_const Zs).div_const r).const_add (2 * cs ^ 2)) (by positivity)
  rw [hder.deriv]
  field_simp
  ring

/-- Given the dilation relations between EDs, EZs and lm, the scaled ZORA energy, written as EZs/(1 − EZs/(2cs²)), equals the Dirac energy EDs. -/
theorem scaled_zora_energy_eq_dirac_energy (cs lm EDs EZs : ℝ) (hcs : 0 < cs) (hlm : 0 < lm) (hne : 1 - EZs / (2 * cs ^ 2) ≠ 0)
    (eEDs : EDs = 2 * cs ^ 2 * (lm - 1)) (eEZs : EZs = EDs / lm) :
    EZs / (1 - EZs / (2 * cs ^ 2)) = EDs := by
  subst eEZs eEDs
  field_simp
  ring

/-- Given the dilation relations, the unscaled ZORA energy minus the Dirac energy equals −EDs²/(2cs²·lm). -/
theorem unscaled_zora_energy_error (cs lm EDs EZs : ℝ) (hcs : 0 < cs) (hlm : 0 < lm) (eEDs : EDs = 2 * cs ^ 2 * (lm - 1))
    (eEZs : EZs = EDs / lm) :
    EZs - EDs = (-EDs ^ 2) / (2 * cs ^ 2 * lm) := by
  subst eEZs eEDs
  field_simp
  ring

/-- Given the dilation relations and a potential shift ds > 0, the shifted ZORA energy (1 − ds/(2cs²))·EZs + ds, divided by the scaling denominator 1 − EZs/(2cs²), equals the shifted Dirac energy EDs + ds. -/
theorem shifted_scaled_zora_energy_eq_shifted_dirac_energy (cs ds lm EDs EZs : ℝ) (hcs : 0 < cs) (hds : 0 < ds) (hlm : 0 < lm)
    (hne : 1 - EZs / (2 * cs ^ 2) ≠ 0) (eEDs : EDs = 2 * cs ^ 2 * (lm - 1))
    (eEZs : EZs = EDs / lm) :
    ((1 - ds / (2 * cs ^ 2)) * EZs + ds) / (1 - EZs / (2 * cs ^ 2)) = EDs + ds := by
  subst eEZs eEDs
  field_simp
  ring

end ScaledZoraAndDiracEnergiesOf
